import Mathlib

/-!
# Annealing with finite ramps: Arrhenius damage and effective ramp durations

An anneal regrows an amorphous layer while deactivating dopant at the same temperature. Both rates are Arrhenius with constant prefactors. Ea is the activation energy of regrowth, Eb that of deactivation, kk is Boltzmann's constant and y the peak temperature. Damage is the time-integrated deactivation rate; for a rectangular pulse just completing regrowth, it equals the deactivation rate divided by the regrowth rate.

For linear ramps, 1/β sums the reciprocal heating and cooling rates. For a process with activation energy E, put xx = E/(kk·y) and write the ramp temperature as y/(1 + sv/xx), with sv a dimensionless integration variable and z = sv/xx. The ramps then equal a time kk·y²·g/(β·E) at the peak, where g integrates exp(−sv)/(1 + z)² over sv from 0 to its base-temperature value. When xx and that upper limit are large, g ≈ 1 − 2/xx.
-/

open Real

namespace AnnealingWithFiniteRampsArrheniusDamage

/-- The logarithm of the ratio of the Boltzmann factors of deactivation and regrowth, which is the rectangular-pulse damage without its constant prefactor, has derivative −(Ea − Eb)/(kk·y²) with respect to the temperature y. -/
theorem log_boltzmann_factor_ratio_temperature_slope (y Ea Eb kk : ℝ) (hy : 0 < y) (hEa : 0 < Ea) (hEb : 0 < Eb) (hkk : 0 < kk) :
    deriv (fun y ↦ log (exp ((-Eb) / (kk * y)) / exp ((-Ea) / (kk * y)))) y = (-(Ea - Eb)) / (kk * y ^ 2) := by
  have hder : HasDerivAt (fun y ↦ log (exp ((-Eb) / (kk * y)) / exp ((-Ea) / (kk * y)))) _ y :=
    (((hasDerivAt_const _ (-Eb)).fun_div ((hasDerivAt_id' _).const_mul kk) (by positivity)).exp.fun_div ((hasDerivAt_const _ (-Ea)).fun_div ((hasDerivAt_id' _).const_mul kk) (by positivity)).exp (by positivity)).log (by positivity)
  rw [hder.deriv]
  field_simp
  ring

/-- For positive sv, y and xx, the ramp temperature y/(1 + sv/xx) has derivative −(y/xx)/(1 + sv/xx)² with respect to sv. -/
theorem ramp_temperature_substitution_derivative (sv y xx : ℝ) (hsv : 0 < sv) (hy : 0 < y) (hxx : 0 < xx) :
    deriv (fun sv ↦ y / (1 + sv / xx)) sv = (-(y / xx)) / (1 + sv / xx) ^ 2 := by
  have hder : HasDerivAt (fun sv ↦ y / (1 + sv / xx)) _ sv :=
    (hasDerivAt_const _ y).fun_div (((hasDerivAt_id' _).div_const xx).const_add 1) (by positivity)
  rw [hder.deriv]
  ring

/-- The linear approximation 1 − 2z to the weight 1/(1 + z)² in the ramp integral, multiplied by (1 + z)², equals 1 − 3z² − 2z³. -/
theorem ramp_weight_linear_approximation_identity (z : ℝ) (hz : 0 < z) :
    (1 + z) ^ 2 * (1 - 2 * z) = 1 - 3 * z ^ 2 - 2 * z ^ 3 := by
  ring

/-- The quadratic approximation 1 − 2z + 3z² to the weight 1/(1 + z)² in the ramp integral, multiplied by (1 + z)², equals 1 + 4z³ + 3z⁴. -/
theorem ramp_weight_quadratic_approximation_identity (z : ℝ) (hz : 0 < z) :
    (1 + z) ^ 2 * (1 - 2 * z + 3 * z ^ 2) = 1 + 4 * z ^ 3 + 3 * z ^ 4 := by
  ring

/-- With g replaced by 1 − 2·kk·y/E, the effective ramp duration of deactivation minus that of regrowth, divided by the common factor kk·y²/β, factors as (1/Eb − 1/Ea)·(1 − 2·kk·y·(1/Eb + 1/Ea)). -/
theorem approximate_ramp_duration_difference_factorization (y Ea Eb kk : ℝ) (hy : 0 < y) (hEa : 0 < Ea) (hEb : 0 < Eb) (hkk : 0 < kk) :
    (1 - 2 * kk * y / Eb) / Eb - (1 - 2 * kk * y / Ea) / Ea = (1 / Eb - 1 / Ea) * (1 - 2 * kk * y * (1 / Eb + 1 / Ea)) := by
  ring

end AnnealingWithFiniteRampsArrheniusDamage
